import Mathlib

/-!
# Phase lag of a heated metal film on a dielectric: effusivity and interface conductance

A modulated laser heats a metal film, uniformly across its surface. The film has one temperature throughout and areal heat capacity cc. It loses heat only through an interface of conductance G into a semi-infinite dielectric of effusivity ee that obeys Fourier's law. At angular frequency ω, the film temperature lags the absorbed power by ψ, in radians. The model's result

tan ψ = u + (1 + uv²/2)/(1 + v)

is taken as given, with u = Ar, v = Br, r = √(ω/ω₀), A = cc·√(2ω₀)/ee and B = ee·√(2ω₀)/G, where ω₀ is a reference angular frequency.

In the theorems, om is ω₀, rr is r, aa and us both denote A, bb is B, uu is u and vv is v. Both yuv and yr denote tan ψ, written in terms of u, v and of r, A, B respectively.
-/

open Real

namespace PhaseLagOfAHeatedMetal

/-- For positive u and v, the tangent of the lag can be written as tan ψ = 1 + (u − v) + v²(1 + u/2)/(1 + v). -/
theorem tan_lag_eq_one_add_difference_add_remainder (uu vv yuv : ℝ) (huu : 0 < uu) (hvv : 0 < vv)
    (eyuv : yuv = uu + (1 + uu * vv ^ 2 / 2) / (1 + vv)) :
    yuv = 1 + (uu - vv) + vv ^ 2 * (1 + uu / 2) / (1 + vv) := by
  subst eyuv
  field_simp
  ring

/-- Without interface resistance, B = 0, the expression for tan ψ reduces to 1 + Ar. -/
theorem tan_lag_without_interface_resistance (rr aa : ℝ) (hrr : 0 < rr) (haa : 0 < aa) (hne : 1 + 0 * rr ≠ 0) :
    aa * rr + (1 + aa * rr * (0 * rr) ^ 2 / 2) / (1 + 0 * rr) = 1 + aa * rr := by
  ring

/-- The derivative of tan ψ with respect to r at r = 0 is the difference A − B. -/
theorem tan_lag_slope_in_r_at_zero (aa bb : ℝ) (haa : 0 < aa) (hbb : 0 < bb) (hne : 1 + bb * 0 ≠ 0) :
    deriv (fun rr ↦ aa * rr + (1 + aa * rr * (bb * rr) ^ 2 / 2) / (1 + bb * rr)) 0 = aa - bb := by
  have hder : HasDerivAt (fun rr ↦ aa * rr + (1 + aa * rr * (bb * rr) ^ 2 / 2) / (1 + bb * rr)) _ 0 :=
    ((hasDerivAt_id' _).const_mul aa).fun_add ((((((hasDerivAt_id' _).const_mul aa).fun_mul (((hasDerivAt_id' _).const_mul bb).fun_pow 2)).div_const 2).const_add 1).fun_div (((hasDerivAt_id' _).const_mul bb).const_add 1) (by positivity))
  rw [hder.deriv]
  ring

end PhaseLagOfAHeatedMetal
